import Mathlib

/-!
# Partial pressures in the Mond reaction at constant total pressure

Solid nickel reacts with carbon monoxide to form gaseous nickel tetracarbonyl, Ni(s) + 4 CO(g) ⇌ Ni(CO)₄(g). The gas is initially pure CO, both gases are ideal, and the temperature and the total pressure Pt stay constant while the volume adjusts. No other reaction takes place, and solid nickel is always left over.

The fraction of the initial CO that has been consumed is x. The total amount of gas divided by its initial amount is r = 1 − 3x/4. The partial pressures are the mole fractions times Pt: pAs = Pt(1 − x)/r for CO and pBs = Pt(x/4)/r for Ni(CO)₄. The dimensionless quantity f stands for (x/4)r³/(1 − x)⁴.
-/

open Real

namespace PartialPressuresInTheMondReaction

/-- The partial pressures of CO and Ni(CO)₄ add up to the total pressure. -/
theorem partial_pressures_sum_to_total_pressure (x Pt r pAs pBs : ℝ) (hx : 0 < x) (hPt : 0 < Pt) (hne : r ≠ 0) (er : r = 1 - 3 * x / 4)
    (epAs : pAs = Pt * (1 - x) / r) (epBs : pBs = Pt * (x / 4) / r) :
    pAs + pBs = Pt := by
  subst epBs epAs er
  grind

/-- The partial pressure of Ni(CO)₄ divided by the fourth power of the partial pressure of CO equals f divided by the cube of the total pressure. -/
theorem reaction_quotient_eq_f_div_total_pressure_cubed (x Pt r f pAs pBs : ℝ) (hx : 0 < x) (hPt : 0 < Pt) (hne : (1 - x) ^ 4 ≠ 0) (hne1 : r ≠ 0)
    (hne2 : pAs ^ 4 ≠ 0) (er : r = 1 - 3 * x / 4) (ef : f = x / 4 * r ^ 3 / (1 - x) ^ 4)
    (epAs : pAs = Pt * (1 - x) / r) (epBs : pBs = Pt * (x / 4) / r) :
    pBs / pAs ^ 4 = f / Pt ^ 3 := by
  subst epBs epAs ef er
  field_simp

end PartialPressuresInTheMondReaction
